import Mathlib

/-!
# GaN deposition from GaCl and NH₃ in the presence of hydrogen

An ideal gas parcel at fixed temperature and total pressure reaches equilibrium with pure solid GaN through the single reaction GaCl + NH₃ ⇌ GaN(s) + HCl + H₂. The entering partial pressures are g for GaCl, a for NH₃, y for H₂ and z for HCl; k is the dimensionless equilibrium constant of the reaction as written.

The deposit D is the partial pressure of GaCl lost from the gas, negative when GaN is etched. The full balance sets the difference k(g − D)(a − D) − (y + D)(z + D) to zero. Ds = (kag − yz)/(y + ka) is the linear deposit, obtained by keeping the NH₃ and H₂ pressures at a and y because both are large beside the magnitude of D.
-/

open Real

namespace GanDepositionFromGaclAndNh

/-- The linear deposit Ds satisfies the equilibrium balance in which the NH₃ and H₂ pressures keep their entering values. -/
theorem linear_deposit_satisfies_linear_balance (k a g y z Ds : ℝ) (hk : 0 < k) (ha : 0 < a) (hg : 0 < g) (hy : 0 < y) (hz : 0 < z)
    (eDs : Ds = (k * a * g - y * z) / (y + k * a)) :
    k * a * (g - Ds) = y * (z + Ds) := by
  subst eDs
  field_simp
  ring

/-- The derivative of the linear deposit with respect to the entering H₂ pressure y, with the other entering pressures and k fixed, is −ka(g + z)/(y + ka)². -/
theorem deriv_linear_deposit_wrt_hydrogen_pressure (k a g y z : ℝ) (hk : 0 < k) (ha : 0 < a) (hg : 0 < g) (hy : 0 < y) (hz : 0 < z) :
    deriv (fun y ↦ (k * a * g - y * z) / (y + k * a)) y = (-k) * a * (g + z) / (y + k * a) ^ 2 := by
  have hder : HasDerivAt (fun y ↦ (k * a * g - y * z) / (y + k * a)) _ y :=
    (((hasDerivAt_id' _).mul_const z).const_sub (k * a * g)).fun_div ((hasDerivAt_id' _).add_const (k * a)) (by positivity)
  rw [hder.deriv]
  ring

/-- The derivative of the linear deposit with respect to the entering NH₃ pressure a, with the other entering pressures and k fixed, is ky(g + z)/(y + ka)². -/
theorem deriv_linear_deposit_wrt_ammonia_pressure (k a g y z : ℝ) (hk : 0 < k) (ha : 0 < a) (hg : 0 < g) (hy : 0 < y) (hz : 0 < z) :
    deriv (fun a ↦ (k * a * g - y * z) / (y + k * a)) a = k * y * (g + z) / (y + k * a) ^ 2 := by
  have hder : HasDerivAt (fun a ↦ (k * a * g - y * z) / (y + k * a)) _ a :=
    ((((hasDerivAt_id' _).const_mul k).mul_const g).sub_const (y * z)).fun_div (((hasDerivAt_id' _).const_mul k).const_add y) (by positivity)
  rw [hder.deriv]
  ring

/-- The linear deposit is zero when the entering H₂ pressure equals kag/z. -/
theorem linear_deposit_zero_at_threshold_hydrogen_pressure (k a g z : ℝ) (hk : 0 < k) (ha : 0 < a) (hg : 0 < g) (hz : 0 < z) :
    (k * a * g - k * a * g / z * z) / (k * a * g / z + k * a) = 0 := by
  field_simp
  ring

/-- For a positive deposit D, the derivative of the full balance difference with respect to D is minus the sum of the four gas pressures at that deposit, with those of GaCl and NH₃ multiplied by k. -/
theorem deriv_full_balance_difference_wrt_deposit (k a g y z D : ℝ) (hk : 0 < k) (ha : 0 < a) (hg : 0 < g) (hy : 0 < y) (hz : 0 < z)
    (hD : 0 < D) :
    deriv (fun D ↦ k * (g - D) * (a - D) - (y + D) * (z + D)) D = -(k * (g - D) + k * (a - D) + (y + D) + (z + D)) := by
  have hder : HasDerivAt (fun D ↦ k * (g - D) * (a - D) - (y + D) * (z + D)) _ D :=
    ((((hasDerivAt_id' _).const_sub g).const_mul k).fun_mul ((hasDerivAt_id' _).const_sub a)).fun_sub (((hasDerivAt_id' _).const_add y).fun_mul ((hasDerivAt_id' _).const_add z))
  rw [hder.deriv]
  ring

/-- At the linear deposit Ds, the full balance difference equals −Ds times the sum of the final HCl pressure and k times the remaining GaCl pressure. -/
theorem full_balance_difference_at_linear_deposit (k a g y z Ds : ℝ) (hk : 0 < k) (ha : 0 < a) (hg : 0 < g) (hy : 0 < y) (hz : 0 < z)
    (eDs : Ds = (k * a * g - y * z) / (y + k * a)) :
    k * (g - Ds) * (a - Ds) - (y + Ds) * (z + Ds) = (-Ds) * (k * (g - Ds) + z + Ds) := by
  subst eDs
  field_simp
  ring

end GanDepositionFromGaclAndNh
